import Mathlib

/-!
# Direction cosines and diagonal coordinates in two-dimensional exchange NMR

A two-dimensional exchange spectrum correlates a spin's frequency ω₁ before a mixing time with its frequency ω₂ afterwards. The spins 1/2 are uncoupled, and their axially symmetric chemical shift tensor, whose axis may reorient during mixing, is treated in first order. Angular frequencies are measured from the isotropic shift.

The symbol dl is the anisotropy δ > 0, the principal value of the traceless tensor along its axis. The symbols xx and yy are the magnitudes of the cosines between this axis and the field before and after mixing, so ω₁ = (dl/2)(3xx² − 1) and ω₂ = (dl/2)(3yy² − 1). The coordinates along the spectrum's diagonal and antidiagonal, with origin at ω₁ = ω₂ = dl/4, are pco = (ω₁ + ω₂ − dl/2)/√2 and qco = (ω₁ − ω₂)/√2. The symbol asym abbreviates the frequency scale 3dl/(2√2).
-/

open Real

namespace DirectionCosinesAndDiagonalCoordinatesIn

/-- The sum of the squared direction cosines before and after mixing equals 1 plus the diagonal coordinate pco divided by the frequency scale asym. -/
theorem sum_sq_direction_cosines_eq_one_add_scaled_diagonal_coordinate (xx yy dl asym pco : ℝ) (hdl : 0 < dl) (easym : asym = 3 * dl / (2 * √2))
    (epco : pco = (dl / 2 * (3 * xx ^ 2 - 1) + dl / 2 * (3 * yy ^ 2 - 1) - dl / 2) / √2) :
    xx ^ 2 + yy ^ 2 = 1 + pco / asym := by
  subst epco easym
  field_simp
  ring

/-- The squared direction cosine before mixing minus the one after mixing equals the antidiagonal coordinate qco divided by the frequency scale asym. -/
theorem diff_sq_direction_cosines_eq_scaled_antidiagonal_coordinate (xx yy dl asym qco : ℝ) (hdl : 0 < dl) (easym : asym = 3 * dl / (2 * √2))
    (eqco : qco = (dl / 2 * (3 * xx ^ 2 - 1) - dl / 2 * (3 * yy ^ 2 - 1)) / √2) :
    xx ^ 2 - yy ^ 2 = qco / asym := by
  subst eqco easym
  field_simp
  ring

end DirectionCosinesAndDiagonalCoordinatesIn
